import Mathlib

/-!
# Hydride and fluoride coverage of Si(100) etching in HF

Each site of an oxide-free Si(100) surface in HF is hydride or fluoride. Step 1 (exchange) turns SiH₂ into SiF₂, releasing 2 H₂. Step 2 (removal) releases SiF₄ and leaves a new hydride site. Each step consumes 2 HF. Sites react independently, with rate constants p (step 1) and q (step 2), and r = p/q. Time is t, and y0 is the initial fluoride fraction. DSiH, DHF, DSiF, DHH and DSiSi are the additive Si–H, H–F, Si–F, H–H and Si–Si bond energies. The rates p and q follow Arrhenius laws with temperature-independent prefactors Aa, Ab and barriers E₁, E₂; de = (E₁ − E₂)/k_B, and Tt is the temperature. The steps' reaction free energies divided by k_B·Tt are g1 and g2. Reverse steps are omitted unless g1 or g2 appears; their rates are then p·exp(g1) and q·exp(g2), by local detailed balance.
-/

open Real

namespace HydrideAndFluorideCoverageOfSi

/-- The reaction energies of exchange and removal add up to 2·DSiSi + 4·DHF − 4·DSiF − 2·DHH, the energy of the net reaction Si + 4 HF → SiF₄ + 2 H₂. -/
theorem cycle_energy_eq_sum_of_step_energies (DSiH DHF DSiF DHH DSiSi : ℝ) (hDSiH : 0 < DSiH) (hDHF : 0 < DHF) (hDSiF : 0 < DSiF)
    (hDHH : 0 < DHH) (hDSiSi : 0 < DSiSi) :
    2 * (DSiH + DHF - DSiF - DHH) + 2 * (DSiSi + DHF - DSiF - DSiH) = 2 * DSiSi + 4 * DHF - 4 * DSiF - 2 * DHH := by
  ring

/-- The fluoride fraction θ(t) = p/(p + q) + (y0 − p/(p + q))·exp(−(p + q)t) satisfies the rate equation dθ/dt = p(1 − θ) − qθ for t > 0. -/
theorem fluoride_fraction_solves_rate_equation (p q t y0 : ℝ) (hp : 0 < p) (hq : 0 < q) (ht : 0 < t) (hy0 : 0 < y0) :
    deriv (fun t ↦ p / (p + q) + (y0 - p / (p + q)) * exp ((-(p + q)) * t)) t = p * (1 - (p / (p + q) + (y0 - p / (p + q)) * exp ((-(p + q)) * t))) - q * (p / (p + q) + (y0 - p / (p + q)) * exp ((-(p + q)) * t)) := by
  have hder : HasDerivAt (fun t ↦ p / (p + q) + (y0 - p / (p + q)) * exp ((-(p + q)) * t)) _ t :=
    (((hasDerivAt_id' _).const_mul (-(p + q))).exp.const_mul (y0 - p / (p + q))).const_add (p / (p + q))
  rw [hder.deriv]
  field_simp
  ring

/-- The fluoride fraction θ(t) = p/(p + q) + (y0 − p/(p + q))·exp(−(p + q)t) equals y0 at t = 0. -/
theorem fluoride_fraction_initial_value (p q y0 : ℝ) (hp : 0 < p) (hq : 0 < q) (hy0 : 0 < y0) :
    p / (p + q) + (y0 - p / (p + q)) * exp ((-(p + q)) * 0) = y0 := by
  norm_num

/-- The mean lifetime 1/q of a fluoride site, divided by the sum 1/p + 1/q of the mean hydride and fluoride lifetimes, equals the steady fluoride fraction p/(p + q). -/
theorem fluoride_lifetime_share_eq_steady_fraction (p q : ℝ) (hp : 0 < p) (hq : 0 < q) :
    1 / q / (1 / p + 1 / q) = p / (p + q) := by
  field_simp
  ring

/-- For de > 0, the steady fluoride fraction θ = 1/(1 + (Ab/Aa)·exp(de/Tt)) has the derivative θ(1 − θ)·de/Tt² with respect to the temperature Tt. -/
theorem steady_fluoride_fraction_temperature_derivative (Aa Ab de Tt : ℝ) (hAa : 0 < Aa) (hAb : 0 < Ab) (hde : 0 < de) (hTt : 0 < Tt) :
    deriv (fun Tt ↦ 1 / (1 + Ab / Aa * exp (de / Tt))) Tt = 1 / (1 + Ab / Aa * exp (de / Tt)) * (1 - 1 / (1 + Ab / Aa * exp (de / Tt))) * de / Tt ^ 2 := by
  have hder : HasDerivAt (fun Tt ↦ 1 / (1 + Ab / Aa * exp (de / Tt))) _ Tt :=
    (hasDerivAt_const _ 1).fun_div ((((hasDerivAt_const _ de).fun_div (hasDerivAt_id' _) (by positivity)).exp.const_mul (Ab / Aa)).const_add 1) (by positivity)
  rw [hder.deriv]
  field_simp
  ring

/-- Let S be the sum of the four forward and reverse rate constants, and take the steady fractions θ_H = (p·exp(g1) + q)/S and θ_F = (p + q·exp(g2))/S. The net exchange rate per site, p·θ_H − p·exp(g1)·θ_F, equals pq(1 − exp(g1 + g2))/S. -/
theorem steady_net_exchange_rate (p q g1 g2 : ℝ) (hp : 0 < p) (hq : 0 < q) :
    (p * (p * exp g1 + q) - p * exp g1 * (p + q * exp g2)) / (p + p * exp g1 + q + q * exp g2) = p * q * (1 - exp (g1 + g2)) / (p + p * exp g1 + q + q * exp g2) := by
  simp only [Real.exp_add, Real.exp_sub, Real.exp_neg]
  field_simp
  ring

/-- Let S be the sum of the four forward and reverse rate constants, and take the steady fractions θ_H = (p·exp(g1) + q)/S and θ_F = (p + q·exp(g2))/S. The net removal rate per site, q·θ_F − q·exp(g2)·θ_H, equals pq(1 − exp(g1 + g2))/S. -/
theorem steady_net_removal_rate (p q g1 g2 : ℝ) (hp : 0 < p) (hq : 0 < q) :
    (q * (p + q * exp g2) - q * exp g2 * (p * exp g1 + q)) / (p + p * exp g1 + q + q * exp g2) = p * q * (1 - exp (g1 + g2)) / (p + p * exp g1 + q + q * exp g2) := by
  simp only [Real.exp_add, Real.exp_sub, Real.exp_neg]
  field_simp
  ring

/-- When the bath is in equilibrium with the crystal, g2 = −g1, the steady fluoride-to-hydride ratio (r + exp(g2))/(1 + r·exp(g1)) takes the Boltzmann value exp(−g1). -/
theorem coverage_ratio_at_equilibrium_eq_boltzmann (r g1 : ℝ) (hr : 0 < r) :
    (r + exp (-g1)) / (1 + r * exp g1) = exp (-g1) := by
  simp only [Real.exp_add, Real.exp_sub, Real.exp_neg]
  field_simp
  ring

/-- With reverse steps, the steady fluoride-to-hydride ratio R = (r + exp(g2))/(1 + r·exp(g1)) deviates from r by the relative amount R/r − 1 = (u − w)/(1 + w), where u = exp(g2)/r and w = r·exp(g1). -/
theorem relative_shift_of_coverage_ratio_by_reverse_steps (r g1 g2 : ℝ) (hr : 0 < r) :
    (r + exp g2) / (1 + r * exp g1) / r - 1 = (exp g2 / r - r * exp g1) / (1 + r * exp g1) := by
  field_simp
  ring

end HydrideAndFluorideCoverageOfSi
